import Mathlib

/-!
# Silicon Nitride Bond Balance

Hydrogenated silicon nitride consists of Si, N and H atoms with four, three and one bonds. There are no dangling bonds, no N–N or H–H bonds, and no bonds cut at the boundary. Counting bond ends then gives the number of Si–Si bonds as half of 4 Si − 3 N + (N–H) − (Si–H), where Si and N are numbers of atoms and the brackets are numbers of bonds.

The symbols are: x, the ratio of N atoms to Si atoms; y, the fraction of all atoms that are hydrogen; f, the share of the hydrogen that is bound to nitrogen; bx, the number of Si–Si bonds divided by the total number of atoms.

For y < 3/4, the condition that bx is not negative limits x to at most (4(1 − y) + (2f − 1)y) / (3(1 − y) − (2f − 1)y).
-/

open Real

namespace SiliconNitrideBondBalance

/-- The bond balance per atom, with the Si, N, N–H and Si–H terms written in x, y and f, equals bx = ((1 − y)(4 − 3x)/(1 + x) + (2f − 1)y)/2. -/
theorem si_si_bonds_per_atom_from_composition (x y f bx : ℝ) (hx : 0 < x) (hy : 0 < y) (hf : 0 < f)
    (ebx : bx = ((1 - y) * (4 - 3 * x) / (1 + x) + (2 * f - 1) * y) / 2) :
    (4 * (1 - y) / (1 + x) - 3 * x * (1 - y) / (1 + x) + f * y - (1 - f) * y) / 2 = bx := by
  subst ebx
  ring

/-- The upper limit of the N/Si ratio minus 4/3 equals 7(2f − 1)y divided by three times the denominator of that limit, provided this denominator is not zero. -/
theorem max_n_si_ratio_sub_four_thirds (y f : ℝ) (hy : 0 < y) (hf : 0 < f) (hne : 3 * (1 - y) - (2 * f - 1) * y ≠ 0)
    (hne1 : 3 * (3 * (1 - y) - (2 * f - 1) * y) ≠ 0) :
    (4 * (1 - y) + (2 * f - 1) * y) / (3 * (1 - y) - (2 * f - 1) * y) - 4 / 3 = 7 * (2 * f - 1) * y / (3 * (3 * (1 - y) - (2 * f - 1) * y)) := by
  grind

end SiliconNitrideBondBalance
